import Mathlib

/-!
# Growth shape of a diamond crystal with {100} and {111} facets

A diamond crystal grows without obstruction from a point seed at the origin and is bounded by {100} and {111} planes. Symmetry-equivalent planes have equal speeds, constant in time. w100 and w111 are the speeds of the {100} and {111} planes along their own normals. The growth parameter is α = √3·w100/w111.

xx, yy and zz are the coordinates of a point along the cubic axes, each divided by w100·t, where t is the growth time. In these reduced coordinates the {100} planes lie at distance 1 from the seed, and the {111} planes limit the sum of the absolute values of the coordinates to sv = √3·w111/w100. The theorems take xx, yy and zz as positive.
-/

open Real

namespace GrowthShapeOfADiamondCrystal

/-- The bound √3·w111/w100 that the {111} planes set on the sum of the absolute reduced coordinates equals 3/α, with α = √3·w100/w111. -/
theorem reduced_octahedral_bound_eq_three_div_alpha (w100 w111 : ℝ) (hw100 : 0 < w100) (hw111 : 0 < w111) :
    √3 * w111 / w100 = 3 / (√3 * w100 / w111) := by
  grind

/-- The squared reduced distance from the seed to the point (1, 1, sv − 2), minus that to the point (xx, yy, zz), equals a sum of three products. These contain the factors 1 − xx, 1 − yy and sv − xx − yy − zz, respectively. -/
theorem sq_distance_difference_from_point_one_one_sv_sub_two (sv xx yy zz : ℝ) (hsv : 0 < sv) (hxx : 0 < xx) (hyy : 0 < yy) (hzz : 0 < zz) :
    2 + (sv - 2) ^ 2 - xx ^ 2 - yy ^ 2 - zz ^ 2 = (1 - xx) * (1 + xx - (sv - 2) - zz) + (1 - yy) * (1 + yy - (sv - 2) - zz) + (sv - xx - yy - zz) * (sv - 2 + zz) := by
  ring

/-- The squared reduced distance from the seed to the point (1, sv − 1, 0), minus that to the point (xx, yy, zz), equals a sum of three products. These contain the factors 1 − xx, zz and sv − xx − yy − zz, respectively. -/
theorem sq_distance_difference_from_point_one_sv_sub_one_zero (sv xx yy zz : ℝ) (hsv : 0 < sv) (hxx : 0 < xx) (hyy : 0 < yy) (hzz : 0 < zz) :
    1 + (sv - 1) ^ 2 - xx ^ 2 - yy ^ 2 - zz ^ 2 = (1 - xx) * (1 + xx - (sv - 1) - yy) + zz * (sv - 1 + yy - zz) + (sv - xx - yy - zz) * (sv - 1 + yy) := by
  ring

end GrowthShapeOfADiamondCrystal
